import Mathlib

/-!
# Optimal spacing of four Al tracks in a fixed corridor: excess short risk and sensitivities

Four parallel Al tracks in a corridor of fixed width leave three gaps s₁, s₂, s₃ with total G. The tracks bordering gap i face each other over a length Lᵢ. The pairwise risk of shorts by conducting defects is assumed proportional to R = Σ Lᵢ/sᵢ. With S = Σ √Lⱼ and the minimum-spacing rule inactive, the optimal gaps are sᵢ* = G√Lᵢ/S, giving R* = S²/G.

Throughout, z is G, and ra, rb, rc are √L₁, √L₂, √L₃. In the excess-risk identity, ya, yb, yc are the gaps s₁, s₂, s₃. In the derivatives with respect to ya, they are the facing lengths L₁, L₂, L₃. In the last identity, ya is the minimum allowed spacing m and yb is s₁*. All variables are positive; log is the natural logarithm.
-/

open Real

namespace OptimalSpacingOfFourAlTracks

/-- For any three positive gaps with sum G, the risk R = Σ Lᵢ/sᵢ differs from S²/G by (S/G)² Σ (sᵢ − sᵢ*)²/sᵢ, where sᵢ* = G√Lᵢ/S. -/
theorem excess_risk_eq_weighted_sum_of_squared_gap_deviations (ra rb rc ya yb yc : ℝ) (hra : 0 < ra) (hrb : 0 < rb) (hrc : 0 < rc) (hya : 0 < ya)
    (hyb : 0 < yb) (hyc : 0 < yc) :
    ra ^ 2 / ya + rb ^ 2 / yb + rc ^ 2 / yc - (ra + rb + rc) ^ 2 / (ya + yb + yc) = ((ra + rb + rc) / (ya + yb + yc)) ^ 2 * ((ya - (ya + yb + yc) * ra / (ra + rb + rc)) ^ 2 / ya + (yb - (ya + yb + yc) * rb / (ra + rb + rc)) ^ 2 / yb + (yc - (ya + yb + yc) * rc / (ra + rb + rc)) ^ 2 / yc) := by
  field_simp
  ring

/-- At fixed facing lengths, the derivative of R* = S²/G with respect to the total free space G is −(S/G)². -/
theorem deriv_optimal_risk_wrt_free_space (z ra rb rc : ℝ) (hz : 0 < z) (hra : 0 < ra) (hrb : 0 < rb) (hrc : 0 < rc) :
    deriv (fun z ↦ (ra + rb + rc) ^ 2 / z) z = -((ra + rb + rc) / z) ^ 2 := by
  have hder : HasDerivAt (fun z ↦ (ra + rb + rc) ^ 2 / z) _ z :=
    (hasDerivAt_const _ ((ra + rb + rc) ^ 2)).fun_div (hasDerivAt_id' _) (by positivity)
  rw [hder.deriv]
  ring

/-- At fixed G, L₂ and L₃, the derivative of R* = S²/G with respect to L₁ is S/(G√L₁), the reciprocal of the optimal gap s₁*. -/
theorem deriv_optimal_risk_wrt_facing_length_eq_inverse_gap (z ya yb yc : ℝ) (hz : 0 < z) (hya : 0 < ya) (hyb : 0 < yb) (hyc : 0 < yc) :
    deriv (fun ya ↦ (√ya + √yb + √yc) ^ 2 / z) ya = (√ya + √yb + √yc) / (z * √ya) := by
  have hder : HasDerivAt (fun ya ↦ (√ya + √yb + √yc) ^ 2 / z) _ ya :=
    (((((hasDerivAt_id' _).sqrt (by positivity)).add_const (√yb)).add_const (√yc)).fun_pow 2).div_const z
  rw [hder.deriv]
  ring

/-- At fixed G, L₂ and L₃, the logarithmic derivative L₁ ∂(ln R*)/∂L₁ equals √L₁/S, the share of the free space that gap 1 takes in the optimal layout. -/
theorem elasticity_of_optimal_risk_eq_gap_share (z ya yb yc : ℝ) (hz : 0 < z) (hya : 0 < ya) (hyb : 0 < yb) (hyc : 0 < yc) :
    ya * deriv (fun ya ↦ log ((√ya + √yb + √yc) ^ 2 / z)) ya = √ya / (√ya + √yb + √yc) := by
  have hder : HasDerivAt (fun ya ↦ log ((√ya + √yb + √yc) ^ 2 / z)) _ ya :=
    ((((((hasDerivAt_id' _).sqrt (by positivity)).add_const (√yb)).add_const (√yc)).fun_pow 2).div_const z).log (by positivity)
  rw [hder.deriv]
  field_simp
  rw [Real.sq_sqrt (by positivity)]
  ring

/-- At fixed G, L₂ and L₃, the optimal second gap s₂* = G√L₂/S has the logarithmic derivative L₁ ∂(ln s₂*)/∂L₁ = −√L₁/(2S), minus half the share of gap 1. -/
theorem elasticity_of_other_gap_eq_neg_half_gap_share (z ya yb yc : ℝ) (hz : 0 < z) (hya : 0 < ya) (hyb : 0 < yb) (hyc : 0 < yc) :
    ya * deriv (fun ya ↦ log (z * √yb / (√ya + √yb + √yc))) ya = (-√ya) / (√ya + √yb + √yc) / 2 := by
  have hder : HasDerivAt (fun ya ↦ log (z * √yb / (√ya + √yb + √yc))) _ ya :=
    ((hasDerivAt_const _ (z * √yb)).fun_div ((((hasDerivAt_id' _).sqrt (by positivity)).add_const (√yb)).add_const (√yc)) (by positivity)).log (by positivity)
  rw [hder.deriv]
  field_simp
  rw [Real.sq_sqrt (by positivity)]
  ring

/-- The products m(G − m) and s₁*(G − s₁*), the denominators in the exact cost of widening gap 1 to m and in its quadratic estimate, differ by (m − s₁*)(G − s₁* − m). -/
theorem spacing_rule_denominator_difference_factors (z ya yb : ℝ) (hz : 0 < z) (hya : 0 < ya) (hyb : 0 < yb) :
    ya * (z - ya) - yb * (z - yb) = (ya - yb) * (z - yb - ya) := by
  ring

end OptimalSpacingOfFourAlTracks
